import Mathlib

/-!
# Decay into a continuum: golden-rule width and crossover time for a Lorentzian coupling, and plane-wave detuning in an optical lattice

A discrete level E₀ couples to a continuum with Lorentzian strength |V(E)|² = Dv·Wd/(π((E − E₀)² + Wd²)). Here Dv is the energy variance of the initial state, Wd the half-width, and hb is ħ. The golden-rule width GamL is the energy 2π|V(E₀)|². Projective measurements at short intervals τ give the Zeno decay rate Dv·τ/hb², which equals the golden-rule rate GamL/hb at the crossover time tJL.

The last theorem concerns a separate model, atoms tunnelling from an accelerated optical lattice. An atom of mass Ms moves in the potential Gs·cos(2·kl·x), where kl is the wave number of the standing light wave. The symbol kk is the offset of the Bloch wave number from the Brillouin-zone edge, so the Bloch wave number is kk + kl (mod 2·kl). Only the two plane waves with wave numbers kk ± kl are kept.
-/

open Real

namespace DecayIntoAContinuumGoldenRule

/-- For the Lorentzian coupling, 2π times its value at the centre E = E₀ equals the width GamL = 2·Dv/Wd. -/
theorem lorentzian_golden_rule_width (Dv Wd GamL : ℝ) (hDv : 0 < Dv) (hWd : 0 < Wd) (hne : π * (0 ^ 2 + Wd ^ 2) ≠ 0)
    (eGamL : GamL = 2 * Dv / Wd) :
    2 * π * (Dv * Wd / (π * (0 ^ 2 + Wd ^ 2))) = GamL := by
  subst eGamL
  field_simp
  ring

/-- With GamL = 2·Dv/Wd, the measurement interval hb·GamL/Dv at which the Zeno rate equals the golden-rule rate is tJL = 2·hb/Wd. -/
theorem lorentzian_crossover_time (Dv Wd hb GamL tJL : ℝ) (hDv : 0 < Dv) (hWd : 0 < Wd) (hhb : 0 < hb)
    (eGamL : GamL = 2 * Dv / Wd) (etJL : tJL = 2 * hb / Wd) :
    hb * GamL / Dv = tJL := by
  subst etJL eGamL
  field_simp

/-- At an offset kk > 0 from the Brillouin-zone edge, the kinetic energy of the plane wave with wave number kk + kl exceeds that of the plane wave with wave number kk − kl by Gs·kk/κ₀, where κ₀ = Ms·Gs/(2·hb²·kl). -/
theorem kinetic_energy_difference_at_offset_from_zone_edge (hb kk kl Ms Gs : ℝ) (hhb : 0 < hb) (hkk : 0 < kk) (hkl : 0 < kl) (hMs : 0 < Ms)
    (hGs : 0 < Gs) :
    hb ^ 2 * ((kk + kl) ^ 2 - (kk - kl) ^ 2) / (2 * Ms) = Gs * kk / (Ms * Gs / (2 * hb ^ 2 * kl)) := by
  field_simp
  ring

end DecayIntoAContinuumGoldenRule
